import Mathlib

/-!
# Smooth joint of a parabolic well and a parabolic barrier in a model of NH₃ splitting on Si(100)

In a model of ammonia splitting into NH₂ and H on Si(100), the potential energy along the extension x of the breaking N–H bond is a parabolic well joined to an inverted parabolic cap. Up to the joint x = xs it is U = fs·x²/2, and beyond it U = Es − gs·(x − ds)²/2. Here fs is the force constant of the well, gs is the magnitude of the cap's negative curvature, ds is the bond extension at the top of the barrier, and Es is the barrier height above the bottom of the well. The premises are that fs, gs and ds are positive, that xs = gs·ds/(fs + gs) and, for the second theorem, that Es = fs·gs·ds²/(2(fs + gs)). The theorems check algebraically that the two parabolas then have the same slope and value at the joint.
-/

open Real

namespace SmoothJointOfAParabolicWell

/-- At the joint xs = gs·ds/(fs + gs), the slope fs·xs of the well equals the slope gs·(ds − xs) of the cap. -/
theorem well_and_cap_slopes_agree_at_joint (fs gs ds xs : ℝ) (hfs : 0 < fs) (hgs : 0 < gs) (hds : 0 < ds)
    (exs : xs = gs * ds / (fs + gs)) :
    fs * xs = gs * (ds - xs) := by
  subst exs
  field_simp
  ring

/-- With the barrier height Es = fs·gs·ds²/(2(fs + gs)), the well and the cap have the same potential energy at the joint xs = gs·ds/(fs + gs). -/
theorem well_and_cap_energies_agree_at_joint (fs gs ds Es xs : ℝ) (hfs : 0 < fs) (hgs : 0 < gs) (hds : 0 < ds)
    (eEs : Es = fs * gs * ds ^ 2 / (2 * (fs + gs))) (exs : xs = gs * ds / (fs + gs)) :
    fs * xs ^ 2 / 2 = Es - gs * (xs - ds) ^ 2 / 2 := by
  subst exs eEs
  field_simp
  ring

end SmoothJointOfAParabolicWell
